import Mathlib

/-!
# Algebraic steps toward the Heitler–London exchange energy of H₂ at large distance

In the Heitler–London model of H₂ (atomic units, Hamiltonian H), two protons with 1s orbitals a and b are clamped a distance r apart. Ss is the overlap S = ∫ab. The Coulomb integral, Cs or Cx, is the diagonal element of H + 1 in a(1)b(2); the exchange integral Xs is its element between a(1)b(2) and b(1)a(2). The singlet and triplet energies are −1 + (Cs ± Xs)/(1 ± Ss²); the exchange energy J is half their difference.

Taken as given are S(r) = e⁻ʳ(1 + r + r²/3), the potential U(r) = e⁻ʳ(1 + r) of the density ab at a proton, and Xs = S²/r − 2SU + K, with K twice that density's self-energy. At large r, J ≈ Xs. L stands for γ + ln r (γ is Euler's constant). Axial distances from one proton, divided by r, are t and tp; w = t(1 − t).
-/

open Real

namespace AlgebraicStepsTowardTheHeitlerLondon

/-- For positive Cs, Xs and Ss with Ss ≠ 1, half the difference between the singlet shift (Cs + Xs)/(1 + Ss²) and the triplet shift (Cs − Xs)/(1 − Ss²) equals (Xs − Cs·Ss²)/(1 − Ss⁴). -/
theorem exchange_energy_from_singlet_triplet_difference (Cs Xs Ss : ℝ) (hCs : 0 < Cs) (hXs : 0 < Xs) (hSs : 0 < Ss) (hne : 1 - Ss ^ 2 ≠ 0)
    (hne1 : 1 - Ss ^ 4 ≠ 0) :
    ((Cs + Xs) / (1 + Ss ^ 2) - (Cs - Xs) / (1 - Ss ^ 2)) / 2 = (Xs - Cs * Ss ^ 2) / (1 - Ss ^ 4) := by
  field_simp
  ring

/-- For r > 0, the potential e⁻²ʳ(1 + 1/r) of a neutral hydrogen atom, minus S(2r)/8 and U(2r)/4, equals the closed form of the Coulomb integral, Cx = e⁻²ʳ(1/r + 5/8 − 3r/4 − r²/6). -/
theorem coulomb_integral_terms_combine_to_closed_form (r Cx : ℝ) (hr : 0 < r)
    (eCx : Cx = exp ((-2) * r) * (1 / r + 5 / 8 - 3 * r / 4 - r ^ 2 / 6)) :
    exp ((-2) * r) * (1 + 1 / r) - exp (-(2 * r)) * (1 + 2 * r + (2 * r) ^ 2 / 3) / 8 - exp (-(2 * r)) * (1 + 2 * r) / 4 = Cx := by
  subst eCx
  ring

/-- For positive r and L, the terms −5/9 − 2/r and (2/15)(L − 1/2 + (6L − 15/4)/r) add up to −28/45 + (2/15)L + (4L/5 − 5/2)/r. These terms are the large-distance expansions of S²/r − 2SU and of K, taken as given, in units of r³e⁻²ʳ and through order 1/r. -/
theorem exchange_integral_expansion_terms_sum (r L : ℝ) (hr : 0 < r) (hL : 0 < L) :
    (-5) / 9 - 2 / r + 2 / 15 * (L - 1 / 2 + (6 * L - 15 / 4) / r) = (-28) / 45 + 2 / 15 * L + (4 / 5 * L - 5 / 2) / r := by
  ring

/-- For positive t and tp, the values at tp and at t of the profile w = t(1 − t), which gives the shape of the overlap charge per unit length between distant protons, differ by (tp − t)(1 − t − tp). -/
theorem axial_overlap_profile_difference_factors (t tp w : ℝ) (ht : 0 < t) (htp : 0 < tp) (ew : w = t * (1 - t)) :
    tp * (1 - tp) - w = (tp - t) * (1 - t - tp) := by
  subst ew
  ring

end AlgebraicStepsTowardTheHeitlerLondon
